import Mathlib

/-!
# Plasma sweep-out in an IGBT at turn-off: a two-zone model

While an n-channel IGBT turns off under constant current density Js, a boundary moves at speed uu from the blocking junction into the n-type drift layer of thickness dd. At time tt it has travelled uu·tt. Ahead of it lies neutral plasma with hole density pp, resting holes and zero field; electrons carry the current. Behind it are ionised donors and holes of density g, which move to the junction at the saturated speed v, but no electrons. Recombination and hole injection are left out.

The donor density is n throughout the layer, x is the distance from the junction, qq the elementary charge and ep the permittivity. Vs is the voltage across the swept zone in this model. V0s is the voltage from the simpler sweep-out formula, which has pp in place of pp + n and Js/(qq·v) in place of g.
-/

open Real

namespace PlasmaSweepOutInAnIgbt

/-- The initial number of holes per area in the drift layer, minus those present in the swept zone and the remaining plasma at time tt, equals the number g·v·tt that has flowed to the junction. -/
theorem holes_lost_from_layer_eq_outflow_to_junction (tt uu v pp dd g : ℝ) (htt : 0 < tt) (huu : 0 < uu) (hv : 0 < v) (hpp : 0 < pp)
    (hdd : 0 < dd) (eg : g = pp * uu / (v + uu)) :
    pp * dd - (g * uu * tt + pp * (dd - uu * tt)) = g * v * tt := by
  subst eg
  field_simp
  ring

/-- In the swept zone, the hole current density and the displacement current density (ep times the time derivative of the field at fixed x) add up to qq·(pp + n)·uu, the current density in the plasma. -/
theorem hole_plus_displacement_current_eq_plasma_current (x tt uu v pp n qq ep g : ℝ) (hx : 0 < x) (htt : 0 < tt) (huu : 0 < uu) (hv : 0 < v)
    (hpp : 0 < pp) (hn : 0 < n) (hqq : 0 < qq) (hep : 0 < ep) (eg : g = pp * uu / (v + uu)) :
    qq * g * v + ep * deriv (fun tt ↦ qq * (n + pp * uu / (v + uu)) * (uu * tt - x) / ep) tt = qq * (pp + n) * uu := by
  subst eg
  have hder : HasDerivAt (fun tt ↦ qq * (n + pp * uu / (v + uu)) * (uu * tt - x) / ep) _ tt :=
    ((((hasDerivAt_id' _).const_mul uu).sub_const x).const_mul (qq * (n + pp * uu / (v + uu)))).div_const ep
  rw [hder.deriv]
  field_simp
  ring

/-- The ratio of the two-zone voltage to the voltage from the sweep-out formula is expressed through two ratios alone: donor density to plasma hole density, n/pp, and boundary speed to saturated hole speed, uu/v. -/
theorem voltage_ratio_two_zone_to_sweep_out_formula (tt uu v pp n qq ep Js V0s g Vs : ℝ) (htt : 0 < tt) (huu : 0 < uu) (hv : 0 < v)
    (hpp : 0 < pp) (hn : 0 < n) (hqq : 0 < qq) (hep : 0 < ep) (eJs : Js = qq * (pp + n) * uu)
    (eV0s : V0s = (n + Js / (qq * v)) * Js ^ 2 * tt ^ 2 / (2 * ep * qq * pp ^ 2))
    (eg : g = pp * uu / (v + uu)) (eVs : Vs = qq * (n + g) * uu ^ 2 * tt ^ 2 / (2 * ep)) :
    Vs / V0s = (n / pp + uu / v / (1 + uu / v)) / ((1 + n / pp) ^ 2 * (n / pp + (1 + n / pp) * (uu / v))) := by
  subst eVs eg eV0s eJs
  field_simp

end PlasmaSweepOutInAnIgbt
